import Mathlib

/-!
# Effective electron repulsion at a defect with a stretching oxygen pair

An oxygen interstitial forms an O–O pair whose antibonding σ* level holds n = 0, 1 or 2 electrons. The pair is d long when the level is empty, and x is its elongation from d. The elastic energy is k·x²/2 with stiffness k, and the level couples to the elongation through the energy −lam·n·x. U is the repulsion energy of two electrons in the level, and e2 is the energy of the doubly occupied defect. Energies leave out the constant one-electron level energy, ε per electron, and the empty, unstretched defect has energy zero.

For the repulsion between the two oxygen sites, point charges with a constant screening factor ε_s are assumed, with p = e²/(4πε₀ε_s). Two electrons in the level are on different sites with probability 1/2, so the intersite part of their mean repulsion is p/(2(d + x)).
-/

open Real

namespace EffectiveElectronRepulsionAtADefect

/-- The energy of the doubly occupied defect at elongation x equals U − 2·lam²/k plus the elastic energy of a displacement from the elongation 2·lam/k. -/
theorem doubly_occupied_energy_complete_square (x lam k U e2 : ℝ) (hx : 0 < x) (hlam : 0 < lam) (hk : 0 < k) (hU : 0 < U)
    (ee2 : e2 = U + k * x ^ 2 / 2 - 2 * lam * x) :
    e2 = U - 2 * lam ^ 2 / k + k * (x - 2 * lam / k) ^ 2 / 2 := by
  subst ee2
  field_simp
  ring

/-- The energy of the doubly occupied defect at elongation 2·lam/k, minus twice that of the singly occupied defect at elongation lam/k, is U − lam²/k. -/
theorem effective_repulsion_for_constant_repulsion (lam k U : ℝ) (hlam : 0 < lam) (hk : 0 < k) (hU : 0 < U) :
    U + k * (2 * lam / k) ^ 2 / 2 - 2 * lam * (2 * lam / k) - 2 * (k * (lam / k) ^ 2 / 2 - lam * (lam / k)) = U - lam ^ 2 / k := by
  field_simp
  ring

/-- When the pair stretches from length d to d + x, the intersite part of the mean repulsion changes by −p·x/(2d(d + x)). -/
theorem intersite_repulsion_change_on_stretching (x d p : ℝ) (hx : 0 < x) (hd : 0 < d) (hp : 0 < p) :
    p / (2 * (d + x)) - p / (2 * d) = (-p) * x / (2 * d * (d + x)) := by
  field_simp
  ring

/-- The derivative of the intersite part of the mean repulsion with respect to the elongation x is −p/(2(d + x)²). -/
theorem deriv_intersite_repulsion_wrt_elongation (x d p : ℝ) (hx : 0 < x) (hd : 0 < d) (hp : 0 < p) :
    deriv (fun x ↦ p / (2 * (d + x))) x = (-p) / (2 * (d + x) ^ 2) := by
  have hder : HasDerivAt (fun x ↦ p / (2 * (d + x))) _ x :=
    (hasDerivAt_const _ p).fun_div (((hasDerivAt_id' _).const_add d).const_mul 2) (by positivity)
  rw [hder.deriv]
  field_simp
  ring

end EffectiveElectronRepulsionAtADefect
